import Mathlib

/-!
# Intermetallic growth and critical current density in a solder joint

A solder joint carries a constant current at uniform, constant temperature. An intermetallic layer grows from the anode pad at a rate kk divided by its thickness, while tin drifting away from the cathode pad leaves a void that spreads over the contact. Below the critical current density, all the solder is converted before the cathode contact is lost.

The layer has thickness y0 at time zero, and tt is the time. The critical current density is taken for a joint without an initial layer, and yf is the layer thickness at complete conversion. The drift speed of tin is bb times the current density. The contact is lost when the void volume divided by the full pad area reaches dd, which is either fixed or equal to al · yf with constant al.
-/

open Real

namespace IntermetallicGrowthAndCriticalCurrentDensity

/-- A layer of thickness √(y0² + 2 · kk · tt) grows at a rate equal to kk divided by its current thickness. -/
theorem layer_growth_rate_eq_const_div_thickness (y0 kk tt : ℝ) (hy0 : 0 < y0) (hkk : 0 < kk) (htt : 0 < tt) :
    deriv (fun tt ↦ √(y0 ^ 2 + 2 * kk * tt)) tt = kk / √(y0 ^ 2 + 2 * kk * tt) := by
  have hder : HasDerivAt (fun tt ↦ √(y0 ^ 2 + 2 * kk * tt)) _ tt :=
    (((hasDerivAt_id' _).const_mul (2 * kk)).const_add (y0 ^ 2)).sqrt (by positivity)
  rw [hder.deriv]
  ring

/-- With a fixed critical removed thickness dd, the critical current density 2 · kk · dd / (bb · yf²) has the scaling exponent −2 in the final layer thickness yf. -/
theorem critical_current_density_exponent_fixed_removed_thickness (yf kk bb dd : ℝ) (hyf : 0 < yf) (hkk : 0 < kk) (hbb : 0 < bb) (hdd : 0 < dd) :
    yf * deriv (fun yf ↦ log (2 * kk * dd / (bb * yf ^ 2))) yf = -2 := by
  have hder : HasDerivAt (fun yf ↦ log (2 * kk * dd / (bb * yf ^ 2))) _ yf :=
    ((hasDerivAt_const _ (2 * kk * dd)).fun_div (((hasDerivAt_id' _).fun_pow 2).const_mul bb) (by positivity)).log (by positivity)
  rw [hder.deriv]
  field_simp
  ring

/-- With a critical removed thickness al · yf, proportional to the final layer thickness yf, the critical current density has the scaling exponent −1 in yf. -/
theorem critical_current_density_exponent_proportional_removed_thickness (yf kk bb al : ℝ) (hyf : 0 < yf) (hkk : 0 < kk) (hbb : 0 < bb) (hal : 0 < al) :
    yf * deriv (fun yf ↦ log (2 * kk * al * yf / (bb * yf ^ 2))) yf = -1 := by
  have hder : HasDerivAt (fun yf ↦ log (2 * kk * al * yf / (bb * yf ^ 2))) _ yf :=
    (((hasDerivAt_id' _).const_mul (2 * kk * al)).fun_div (((hasDerivAt_id' _).fun_pow 2).const_mul bb) (by positivity)).log (by positivity)
  rw [hder.deriv]
  field_simp
  ring

end IntermetallicGrowthAndCriticalCurrentDensity
